import Mathlib

/-!
# Capillary bridge between a sphere and a flat at fixed liquid volume

A small liquid bridge joins a smooth, rigid sphere of radius Rs to a smooth, rigid flat across a gap D, the distance at closest approach. The liquid volume V is fixed, the contact lines move freely at fixed contact angles θ₁ and θ₂, and gravity is left out. The bridge is thin: its edge height H is small compared with its radius, and energy and force are taken to leading order in this ratio. Near the axis the gap height at distance r is D + r²/(2Rs), so the squared bridge radius is 2Rs(H − D). The surface tension is g, and k = cos θ₁ + cos θ₂. The length s = √(V/(π Rs)) is the edge height at contact, D = 0. The capillary force is counted positive when it attracts.
-/

open Real

namespace CapillaryBridgeBetweenASphereAnd

/-- For a bridge with squared radius 2Rs(H − D), the volume between the flat and the sphere, π(2Rs(H − D))D + π(2Rs(H − D))²/(4Rs), equals π Rs (H² − D²). -/
theorem bridge_volume_eq_of_edge_height (Rs D H : ℝ) (hRs : 0 < Rs) (hD : 0 < D) (hH : 0 < H) :
    π * (2 * Rs * (H - D)) * D + π * (2 * Rs * (H - D)) ^ 2 / (4 * Rs) = π * Rs * (H ^ 2 - D ^ 2) := by
  field_simp
  ring

/-- The derivative of the surface energy −2π Rs g k (√(D² + V/(π Rs)) − D) with respect to the gap D, at fixed volume, is the capillary force 2π Rs g k (1 − D/√(D² + V/(π Rs))). -/
theorem deriv_surface_energy_eq_capillary_force (Rs D V g k : ℝ) (hRs : 0 < Rs) (hD : 0 < D) (hV : 0 < V) (hg : 0 < g) (hk : 0 < k) :
    deriv (fun D ↦ (-2) * π * Rs * g * k * (√(D ^ 2 + V / (π * Rs)) - D)) D = 2 * π * Rs * g * k * (1 - D / √(D ^ 2 + V / (π * Rs))) := by
  have hder : HasDerivAt (fun D ↦ (-2) * π * Rs * g * k * (√(D ^ 2 + V / (π * Rs)) - D)) _ D :=
    (((((hasDerivAt_id' _).fun_pow 2).add_const (V / (π * Rs))).sqrt (by positivity)).fun_sub (hasDerivAt_id' _)).const_mul ((-2) * π * Rs * g * k)
  rw [hder.deriv]
  ring

/-- The capillary force divided by its contact value is 1 − D/√(D² + s²). Its derivative with respect to the gap D, at fixed s, is −s²/(√(D² + s²))³. -/
theorem deriv_relative_force_wrt_gap (D s : ℝ) (hD : 0 < D) (hs : 0 < s) :
    deriv (fun D ↦ 1 - D / √(D ^ 2 + s ^ 2)) D = (-s ^ 2) / (√(D ^ 2 + s ^ 2)) ^ 3 := by
  have hder : HasDerivAt (fun D ↦ 1 - D / √(D ^ 2 + s ^ 2)) _ D :=
    ((hasDerivAt_id' _).fun_div ((((hasDerivAt_id' _).fun_pow 2).add_const (s ^ 2)).sqrt (by positivity)) (by positivity)).const_sub 1
  rw [hder.deriv]
  field_simp
  rw [Real.sq_sqrt (by positivity)]
  ring

end CapillaryBridgeBetweenASphereAnd
